import Mathlib

/-!
# The Coulomb shadow cone behind a repelling atom

A uniform parallel beam of classical ions of energy E moves along z toward an atom fixed at the origin, which repels them with the unscreened Coulomb potential bE/r; b is the head-on distance of closest approach. An ion has impact parameter p and distance ρ from the beam axis through the atom. To first order in b its path is ρ = p + (b/2p)(z + √(p² + z²)); L is the half-length of a stretch −L < z < L. For b ≪ p ≪ d it crosses the plane z = d at ρ = p + bd/p, whose minimum is the shadow radius R_c = 2√(bd). The variable w is ρ/R_c on that plane. Complete orbits satisfy r − z ≥ 2b, with equality on the shadow boundary; x is the distance r of a boundary point from the atom.
-/

open Real

namespace TheCoulombShadowConeBehindA

/-- The first-order path ρ(z) = p + (b/2p)(z + √(p² + z²)) has the slope dρ/dz = (b/2p)(1 + z/√(p² + z²)). -/
theorem slope_of_first_order_path (p b z : ℝ) (hp : 0 < p) (hb : 0 < b) (hne : √(p ^ 2 + z ^ 2) ≠ 0) :
    deriv (fun z ↦ p + b / (2 * p) * (z + √(p ^ 2 + z ^ 2))) z = b / (2 * p) * (1 + z / √(p ^ 2 + z ^ 2)) := by
  have hder : HasDerivAt (fun z ↦ p + b / (2 * p) * (z + √(p ^ 2 + z ^ 2))) _ z :=
    (((hasDerivAt_id' _).fun_add ((((hasDerivAt_id' _).fun_pow 2).const_add (p ^ 2)).sqrt (by positivity))).const_mul (b / (2 * p))).const_add p
  rw [hder.deriv]
  ring

/-- Half the change of the slope factor 1 + z/√(p² + z²) between z = −L and z = L equals L/√(L² + p²). This is the fraction of the first-order deflection acquired on that stretch. -/
theorem fraction_of_deflection_within_stretch (p L : ℝ) (hp : 0 < p) (hL : 0 < L) (hne : √(p ^ 2 + (-L) ^ 2) ≠ 0) :
    (1 + L / √(p ^ 2 + L ^ 2) - (1 + (-L) / √(p ^ 2 + (-L) ^ 2))) / 2 = L / √(L ^ 2 + p ^ 2) := by
  ring

/-- The small-angle crossing radius p + bd/p has the derivative 1 − bd/p² with respect to the impact parameter p. -/
theorem derivative_of_crossing_radius_in_impact_parameter (p b d : ℝ) (hp : 0 < p) (hb : 0 < b) (hd : 0 < d) :
    deriv (fun p ↦ p + b * d / p) p = 1 - b * d / p ^ 2 := by
  have hder : HasDerivAt (fun p ↦ p + b * d / p) _ p :=
    (hasDerivAt_id' _).fun_add ((hasDerivAt_const _ (b * d)).fun_div (hasDerivAt_id' _) (by positivity))
  rw [hder.deriv]
  ring

/-- For w > 1, the two impact parameters that lead to the small-angle crossing radius wR_c are (w ± √(w² − 1))/2 in units of R_c. Their squares differ by w√(w² − 1), the area of the upstream annulus between them in units of πR_c². -/
theorem difference_of_squared_impact_parameters (w : ℝ) (hw : 0 < w) :
    ((w + √(w ^ 2 - 1)) / 2) ^ 2 - ((w - √(w ^ 2 - 1)) / 2) ^ 2 = w * √(w ^ 2 - 1) := by
  ring

/-- Outside the shadow, the small-angle flux relative to the incident flux, f = (w² − 1/2)/(w√(w² − 1)), satisfies f² − 1 = 1/(4w²(w² − 1)). -/
theorem relative_flux_squared_minus_one (w : ℝ) (hw : 0 < w) (hne : w * √(w ^ 2 - 1) ≠ 0) (hne1 : 4 * w ^ 2 * (w ^ 2 - 1) ≠ 0) :
    ((w ^ 2 - 1 / 2) / (w * √(w ^ 2 - 1))) ^ 2 - 1 = 1 / (4 * w ^ 2 * (w ^ 2 - 1)) := by
  grind

/-- Where the shadow boundary of the complete orbits meets the plane z = d, at distance d + 2b from the atom, its squared radius (d + 2b)² − d² equals 4b(d + b). -/
theorem squared_shadow_radius_of_complete_orbits (b d : ℝ) (hb : 0 < b) (hd : 0 < d) :
    (d + 2 * b) ^ 2 - d ^ 2 = 4 * b * (d + b) := by
  ring

/-- For a point of the shadow boundary with r = x and z = x − 2b, the squared distance x² − 2(x − 2b)d + d² to the point z = d on the axis equals (x − d)² + 4bd. -/
theorem squared_distance_from_shadow_boundary_to_axis_point (b d x : ℝ) (hb : 0 < b) (hd : 0 < d) (hx : 0 < x) :
    x ^ 2 - 2 * (x - 2 * b) * d + d ^ 2 = (x - d) ^ 2 + 4 * b * d := by
  ring

end TheCoulombShadowConeBehindA
